import Mathlib

/-!
# Two algebraic steps in bounding the electron current on a lattice

One electron hops between neighbouring lattice sites with constant hopping energy T > 0, under arbitrary real on-site potentials. The current through a bond between sites with occupations n and n′ is at most (2T/ħ)√(nn′) in magnitude.

On two sites the occupations sum to one: occ is the occupation n₁ of site 1, and 1 − occ is the occupation n₂ of site 2.

When the lattice is a grid for the one-dimensional Schrödinger equation, the three-point difference formula gives T = ħ²/(2ma²). Here hb is the reduced Planck constant ħ, mass is the particle mass m, and av is the grid spacing a. To leading order in a, the bond limit restricts the flow speed (the magnitude of probability current divided by probability density) to at most 2Ta/ħ. The theorems prove two algebraic identities used with these bounds.
-/

open Real

namespace TwoAlgebraicStepsInBoundingThe

/-- For two sites with occupations n₁ > 0 and n₂ = 1 − n₁, four times the product of the occupations equals one minus the square of their difference: 4n₁n₂ = 1 − (n₁ − n₂)². -/
theorem two_site_occupation_product_eq_one_sub_imbalance_sq (occ : ℝ) (hocc : 0 < occ) :
    4 * occ * (1 - occ) = 1 - (occ - (1 - occ)) ^ 2 := by
  ring

/-- With the grid hopping energy T = ħ²/(2ma²) and positive ħ, m and a, the expression 2Ta/ħ for the leading-order speed limit equals ħ/(ma). -/
theorem leading_order_speed_limit_eq_hbar_div_mass_mul_spacing (hb mass av : ℝ) (hhb : 0 < hb) (hmass : 0 < mass) (hav : 0 < av) :
    2 * (hb ^ 2 / (2 * mass * av ^ 2)) * av / hb = hb / (mass * av) := by
  field_simp

end TwoAlgebraicStepsInBoundingThe
